import Mathlib

/-!
# Stationary point of a quadratic response surface in two factors

The response of a process, such as the etch rate of silicon in an SF₆/O₂ plasma, is modelled as a quadratic polynomial in two dimensionless coded factors x1 and x2, such as oxygen share and pressure. The constant term is c0, the coefficients of x1 and x2 are g1 and g2, those of x1² and x2² are q11 and q22, and that of the product x1·x2 is q12. The quantity den = 4·q11·q22 − q12² is assumed to be nonzero where it occurs. The surface then has a single stationary point, with coordinates t1 and t2 in the coded factors. The displacements from this point along the two factors are d1 and d2.
-/

open Real

namespace StationaryPointOfAQuadraticResponse

/-- The derivative of the response with respect to the first factor, at a fixed second factor, is g1 + 2·(q11·x1 + (q12/2)·x2). -/
theorem deriv_response_first_factor (x1 x2 c0 g1 g2 q11 q22 q12 : ℝ) :
    deriv (fun x1 ↦ c0 + g1 * x1 + g2 * x2 + q11 * x1 ^ 2 + q22 * x2 ^ 2 + q12 * x1 * x2) x1 = g1 + 2 * (q11 * x1 + q12 / 2 * x2) := by
  have hder : HasDerivAt (fun x1 ↦ c0 + g1 * x1 + g2 * x2 + q11 * x1 ^ 2 + q22 * x2 ^ 2 + q12 * x1 * x2) _ x1 :=
    ((((((hasDerivAt_id' _).const_mul g1).const_add c0).add_const (g2 * x2)).fun_add (((hasDerivAt_id' _).fun_pow 2).const_mul q11)).add_const (q22 * x2 ^ 2)).fun_add (((hasDerivAt_id' _).const_mul q12).mul_const x2)
  rw [hder.deriv]
  ring

/-- The derivative of the response with respect to the second factor, at a fixed first factor, is g2 + 2·((q12/2)·x1 + q22·x2). -/
theorem deriv_response_second_factor (x1 x2 c0 g1 g2 q11 q22 q12 : ℝ) :
    deriv (fun x2 ↦ c0 + g1 * x1 + g2 * x2 + q11 * x1 ^ 2 + q22 * x2 ^ 2 + q12 * x1 * x2) x2 = g2 + 2 * (q12 / 2 * x1 + q22 * x2) := by
  have hder : HasDerivAt (fun x2 ↦ c0 + g1 * x1 + g2 * x2 + q11 * x1 ^ 2 + q22 * x2 ^ 2 + q12 * x1 * x2) _ x2 :=
    (((((hasDerivAt_id' _).const_mul g2).const_add (c0 + g1 * x1)).add_const (q11 * x1 ^ 2)).fun_add (((hasDerivAt_id' _).fun_pow 2).const_mul q22)).fun_add ((hasDerivAt_id' _).const_mul (q12 * x1))
  rw [hder.deriv]
  ring

/-- At the stationary point the response equals the constant term plus half the contribution of the linear terms there. -/
theorem response_at_stationary_point (c0 g1 g2 q11 q22 q12 den t1 t2 : ℝ) (hne : den ≠ 0)
    (eden : den = 4 * q11 * q22 - q12 ^ 2) (et1 : t1 = (q12 * g2 - 2 * q22 * g1) / den)
    (et2 : t2 = (q12 * g1 - 2 * q11 * g2) / den) :
    c0 + g1 * t1 + g2 * t2 + q11 * t1 ^ 2 + q22 * t2 ^ 2 + q12 * t1 * t2 = c0 + (t1 * g1 + t2 * g2) / 2 := by
  subst et2 et1 eden
  grind

/-- At any displacement from the stationary point, the response is its value at that point plus a purely quadratic form in the displacements, with the original coefficients q11, q22 and q12. -/
theorem response_about_stationary_point (d1 d2 c0 g1 g2 q11 q22 q12 den t1 t2 : ℝ) (hne : den ≠ 0)
    (eden : den = 4 * q11 * q22 - q12 ^ 2) (et1 : t1 = (q12 * g2 - 2 * q22 * g1) / den)
    (et2 : t2 = (q12 * g1 - 2 * q11 * g2) / den) :
    c0 + g1 * (t1 + d1) + g2 * (t2 + d2) + q11 * (t1 + d1) ^ 2 + q22 * (t2 + d2) ^ 2 + q12 * (t1 + d1) * (t2 + d2) = c0 + (t1 * g1 + t2 * g2) / 2 + q11 * d1 ^ 2 + q22 * d2 ^ 2 + q12 * d1 * d2 := by
  subst et2 et1 eden
  grind

end StationaryPointOfAQuadraticResponse
